import Mathlib

/-!
# Iron capacity of grain boundaries in growing polysilicon

Iron is in dilute equilibrium between grain interiors and boundaries in phosphorus-doped polysilicon. The excess capacity (boundary iron per interior iron) is X ∝ exp(E/(k_B T))/g, with binding free energy E, temperature T and grain size g. Grains grow isothermally as g² = g₀² + At, with A = A₀exp(−Q/(k_B T)). E, the activation energy Q, A₀ and the proportionality constant are temperature-independent.

Here xg0 is the initial grain size g₀, xt the anneal time t, xT is T, xE is E/k_B and xQ is Q/k_B. xa is A in the growth-rate theorem but the prefactor A₀ in the temperature theorem. Lowering the interior site free energy by Δ at fixed iron chemical potential multiplies interior iron by xp = p = exp(Δ/(k_B T)), leaving boundary iron unchanged; xX is X before this change. All variables are positive.
-/

open Real

namespace IronCapacityOfGrainBoundariesIn

/-- At constant A, the grain size g = √(g₀² + At) grows at the rate dg/dt = A/(2g). -/
theorem parabolic_grain_growth_rate (xg0 xa xt : ℝ) (hxg0 : 0 < xg0) (hxa : 0 < xa) (hxt : 0 < xt) :
    deriv (fun xt ↦ √(xg0 ^ 2 + xa * xt)) xt = xa / (2 * √(xg0 ^ 2 + xa * xt)) := by
  have hder : HasDerivAt (fun xt ↦ √(xg0 ^ 2 + xa * xt)) _ xt :=
    (((hasDerivAt_id' _).const_mul xa).const_add (xg0 ^ 2)).sqrt (by positivity)
  rw [hder.deriv]
  ring

/-- At fixed anneal time and with A = A₀exp(−Q/(k_B T)), the temperature derivative of ln[exp(E/(k_B T))/g], which is ln X up to a constant, equals −(E + fQ/2)/(k_B T²). Here f = At/(g₀² + At) is the share of g² produced by growth. -/
theorem log_excess_capacity_temperature_derivative (xg0 xa xt xT xE xQ : ℝ) (hxg0 : 0 < xg0) (hxa : 0 < xa) (hxt : 0 < xt) (hxT : 0 < xT)
    (hxE : 0 < xE) (hxQ : 0 < xQ) :
    deriv (fun xT ↦ log (exp (xE / xT) / √(xg0 ^ 2 + xa * exp ((-xQ) / xT) * xt))) xT = (-(xE + xa * exp ((-xQ) / xT) * xt / (xg0 ^ 2 + xa * exp ((-xQ) / xT) * xt) * xQ / 2)) / xT ^ 2 := by
  have hder : HasDerivAt (fun xT ↦ log (exp (xE / xT) / √(xg0 ^ 2 + xa * exp ((-xQ) / xT) * xt))) _ xT :=
    (((hasDerivAt_const _ xE).fun_div (hasDerivAt_id' _) (by positivity)).exp.fun_div ((((((hasDerivAt_const _ (-xQ)).fun_div (hasDerivAt_id' _) (by positivity)).exp.const_mul xa).mul_const xt).const_add (xg0 ^ 2)).sqrt (by positivity)) (by positivity)).log (by positivity)
  rw [hder.deriv]
  field_simp
  rw [Real.sq_sqrt (by positivity)]
  ring

/-- The ratio (p + X)/(1 + X) of total iron after and before the interior iron is multiplied by p, with boundary iron unchanged, equals 1 + (p − 1)/(1 + X). -/
theorem total_iron_ratio_for_more_attractive_interiors (xp xX : ℝ) (hxp : 0 < xp) (hxX : 0 < xX) :
    (xp + xX) / (1 + xX) = 1 + (xp - 1) / (1 + xX) := by
  field_simp
  ring

end IronCapacityOfGrainBoundariesIn
